import Mathlib

/-!
# Bulk modulus of a compressed crystal: slope and curvature at zero pressure

A crystal is compressed hydrostatically at constant temperature from the volume V₀ at zero pressure to the volume V at pressure P. Its isothermal bulk modulus is K, with the value K₀ at P = 0.

For low pressures, K − K₀ is taken as a cubic polynomial in P. Here t is the lower of two pressures, t and 2t, and a1, b1 and c1 are the first, second and third derivatives of K with respect to P at P = 0.

For high pressures, the fourth-order logarithmic equation P = K₀ e^w [w + (q − 2)w²/2 + Bw³] is assumed, with a constant B. Here w = ln(V₀/V), q is the first derivative of K with respect to P at P = 0, and s = P/K₀. The dimensionless curvature is K₀ times the second derivative of K with respect to P at P = 0.
-/

open Real

namespace BulkModulusOfACompressedCrystal

/-- For a bulk modulus cubic in pressure, four times its increment at t minus its increment at 2t, divided by 2t, equals the zero-pressure slope a1 minus c1 t²/3. -/
theorem slope_estimate_from_increments_at_t_and_two_t (t a1 b1 c1 : ℝ) (ht : 0 < t) :
    (4 * (a1 * t + b1 * t ^ 2 / 2 + c1 * t ^ 3 / 6) - (2 * a1 * t + 2 * b1 * t ^ 2 + 8 * c1 * t ^ 3 / 6)) / (2 * t) = a1 - c1 * t ^ 2 / 3 := by
  field_simp
  ring

/-- At fixed w and q, the derivative of the dimensionless curvature, as given by the logarithmic equation, with respect to s = P/K₀ is 6e^(−w)/w³. -/
theorem deriv_curvature_wrt_reduced_pressure (w q s : ℝ) (hw : 0 < w) (hq : 0 < q) (hs : 0 < s) :
    deriv (fun s ↦ 3 * q - 3 - q ^ 2 + 6 * (s * exp (-w) - w - (q - 2) * w ^ 2 / 2) / w ^ 3) s = 6 * exp (-w) / w ^ 3 := by
  have hder : HasDerivAt (fun s ↦ 3 * q - 3 - q ^ 2 + 6 * (s * exp (-w) - w - (q - 2) * w ^ 2 / 2) / w ^ 3) _ s :=
    ((((((hasDerivAt_id' _).mul_const (exp (-w))).sub_const w).sub_const ((q - 2) * w ^ 2 / 2)).const_mul 6).div_const (w ^ 3)).const_add (3 * q - 3 - q ^ 2)
  rw [hder.deriv]
  ring

end BulkModulusOfACompressedCrystal
